import Mathlib

/-!
# Algebra and calculus steps for the gelation of an exposed cluster resist

A resist film consists of identical clusters, each with fs equivalent sites. Under the dose Ds (incident energy per area), intact sites are activated independently and irreversibly, with constant probability ks per unit dose. The activated fraction is 1 − exp(−ks·Ds). A fixed share of the activated sites is then joined in random pairs, and ps is the probability that a site is bonded. Aggregates are assumed to have no loops, so a cluster has on average fs·ps bonded neighbours, and each bond leads on average to (fs − 1)·ps further bonds. When this branching number is below 1, summing over shells of neighbours gives the mean size of a randomly chosen cluster's aggregate as 1 + fs·ps/(1 − (fs − 1)·ps). The probability u that a site does not lead outward into an infinite branch obeys, for six sites, u = 1 − ps + ps·u⁵.
-/

open Real

namespace AlgebraAndCalculusStepsForThe

/-- For positive ks and Ds, the derivative of the activated fraction 1 − exp(−ks·Ds) with respect to the dose Ds equals ks times the fraction of sites still intact. -/
theorem activated_fraction_satisfies_rate_equation (ks Ds : ℝ) (hks : 0 < ks) (hDs : 0 < Ds) :
    deriv (fun Ds ↦ 1 - exp ((-ks) * Ds)) Ds = ks * (1 - (1 - exp ((-ks) * Ds))) := by
  have hder : HasDerivAt (fun Ds ↦ 1 - exp ((-ks) * Ds)) _ Ds :=
    ((hasDerivAt_id' _).const_mul (-ks)).exp.const_sub 1
  rw [hder.deriv]
  ring

/-- For positive ps and fs with branching number (fs − 1)·ps different from 1, the expression 1 + fs·ps/(1 − (fs − 1)·ps) for the mean aggregate size equals (1 + ps)/(1 − (fs − 1)·ps). -/
theorem mean_aggregate_size_as_single_fraction (ps fs : ℝ) (hps : 0 < ps) (hfs : 0 < fs) (hne : 1 - (fs - 1) * ps ≠ 0) :
    1 + fs * ps / (1 - (fs - 1) * ps) = (1 + ps) / (1 - (fs - 1) * ps) := by
  grind

/-- For positive u and ps, the difference 1 − ps + ps·u⁵ − u between the two sides of the six-site branch equation factors into (1 − u) times 1 − ps·(1 + u + u² + u³ + u⁴). -/
theorem six_site_branch_equation_factorization (u ps : ℝ) (hu : 0 < u) (hps : 0 < ps) :
    1 - ps + ps * u ^ 5 - u = (1 - u) * (1 - ps * (1 + u + u ^ 2 + u ^ 3 + u ^ 4)) := by
  ring

end AlgebraAndCalculusStepsForThe
